import Mathlib

/-!
# Hydrogen trapping in amorphous silicon: front balance and capture at a finite rate

Hydrogen diffuses from a nitride cap into an amorphous silicon layer with a uniform density nt of traps, each permanently holding one atom. Here x is the depth below the cap, t the annealing time, d the constant diffusivity, and cs the fixed mobile hydrogen concentration at the surface.

With instantaneous capture and quasi-steady supply, the traps are filled down to the front depth X(t) = √(2·d·cs·t/nt), and the mobile concentration behind the front is C = cs·(1 − x/X).

With a finite capture coefficient k, the trapped concentration n obeys ∂n/∂t = k·C·(nt − n), and the exposure Φ is the time integral of C from 0 to t. The second theorem takes the special case in which C at a given depth rises linearly in time: the constant ks is defined by k·C = 2·ks·t, so that k·Φ = ks·t². All variables in the theorems are positive.
-/

open Real

namespace HydrogenTrappingInAmorphousSiliconFront

/-- For the front X(t) = √(2·d·cs·t/nt), the rate of trap filling per unit area, nt·dX/dt, equals the diffusive flux −d·∂C/∂x of the linear profile C = cs·(1 − x/X). -/
theorem parabolic_front_satisfies_flux_balance (x t d cs nt : ℝ) (hx : 0 < x) (ht : 0 < t) (hd : 0 < d) (hcs : 0 < cs) (hnt : 0 < nt) :
    nt * deriv (fun t ↦ √(2 * d * cs * t / nt)) t = (-d) * deriv (fun x ↦ cs * (1 - x / √(2 * d * cs * t / nt))) x := by
  have hder1 : HasDerivAt (fun t ↦ √(2 * d * cs * t / nt)) _ t :=
    (((hasDerivAt_id' _).const_mul (2 * d * cs)).div_const nt).sqrt (by positivity)
  have hder2 : HasDerivAt (fun x ↦ cs * (1 - x / √(2 * d * cs * t / nt))) _ x :=
    (((hasDerivAt_id' _).div_const (√(2 * d * cs * t / nt))).const_sub 1).const_mul cs
  rw [hder1.deriv, hder2.deriv]
  field_simp

/-- For the exposure given by k·Φ = ks·t², the trapped concentration n = nt·(1 − exp(−ks·t²)) satisfies the capture law dn/dt = 2·ks·t·(nt − n). -/
theorem trapped_concentration_obeys_capture_law_for_quadratic_exposure (t nt ks : ℝ) (ht : 0 < t) (hnt : 0 < nt) (hks : 0 < ks) :
    deriv (fun t ↦ nt * (1 - exp ((-ks) * t ^ 2))) t = ks * 2 * t * (nt - nt * (1 - exp ((-ks) * t ^ 2))) := by
  have hder : HasDerivAt (fun t ↦ nt * (1 - exp ((-ks) * t ^ 2))) _ t :=
    ((((hasDerivAt_id' _).fun_pow 2).const_mul (-ks)).exp.const_sub 1).const_mul nt
  rw [hder.deriv]
  ring

end HydrogenTrappingInAmorphousSiliconFront
